import Mathlib

/-!
# Electrostatic pull-in with a stretching-stiffened spring

A movable electrode of area A faces a fixed one across a uniform vacuum gap of rest width gs; x is its displacement toward the fixed electrode. Fringing fields are neglected, and the voltage V rises slowly enough to maintain equilibrium. The restoring force is ks·x + k3s·x³, with positive ks and k3s, so force balance reads (ks·x + k3s·x³)(gs − x)² = ε₀AV²/2, where ε₀ is the vacuum permittivity.

With relative displacement u = x/gs, stiffening parameter b = k3s·gs²/ks and load λ = ε₀AV²/(2·ks·gs³), this becomes λ = (u + b·u³)(1 − u)². For 0 ≤ u < 1, equilibrium is stable where Pf = 1 − 3u + b·u²(3 − 5u) is positive, and pull-in occurs at Pf = 0. Bu and Lp are the values of b and λ for which pull-in occurs at u.
-/

open Real

namespace ElectrostaticPullInWithAStretching

/-- For positive u and b, the derivative of the equilibrium load (u + b·u³)(1 − u)² with respect to u equals (1 − u)·Pf, where Pf = 1 − 3u + b·u²(3 − 5u). -/
theorem deriv_equilibrium_load_factorization (u b Pf : ℝ) (hu : 0 < u) (hb : 0 < b) (ePf : Pf = 1 - 3 * u + b * u ^ 2 * (3 - 5 * u)) :
    deriv (fun u ↦ (u + b * u ^ 3) * (1 - u) ^ 2) u = (1 - u) * Pf := by
  subst ePf
  have hder : HasDerivAt (fun u ↦ (u + b * u ^ 3) * (1 - u) ^ 2) _ u :=
    ((hasDerivAt_id' _).fun_add (((hasDerivAt_id' _).fun_pow 3).const_mul b)).fun_mul (((hasDerivAt_id' _).const_sub 1).fun_pow 2)
  rw [hder.deriv]
  ring

/-- For positive x, gs, ks and k3s, the derivative with respect to x of the restoring force times the squared remaining gap, (ks·x + k3s·x³)(gs − x)², equals (gs − x)·[ks(gs − 3x) + k3s·x²(3gs − 5x)]. -/
theorem deriv_restoring_force_times_gap_squared (x gs ks k3s : ℝ) (hx : 0 < x) (hgs : 0 < gs) (hks : 0 < ks) (hk3s : 0 < k3s) :
    deriv (fun x ↦ (ks * x + k3s * x ^ 3) * (gs - x) ^ 2) x = (gs - x) * (ks * (gs - 3 * x) + k3s * x ^ 2 * (3 * gs - 5 * x)) := by
  have hder : HasDerivAt (fun x ↦ (ks * x + k3s * x ^ 3) * (gs - x) ^ 2) _ x :=
    (((hasDerivAt_id' _).const_mul ks).fun_add (((hasDerivAt_id' _).fun_pow 3).const_mul k3s)).fun_mul (((hasDerivAt_id' _).const_sub gs).fun_pow 2)
  rw [hder.deriv]
  ring

/-- For u > 0 with u ≠ 3/5, inserting the stiffening parameter Bu = (3u − 1)/[u²(3 − 5u)] into the equilibrium load (u + Bu·u³)(1 − u)² gives Lp = 2u(1 − u)³/(3 − 5u). -/
theorem load_at_pull_in_parametric_form (u Bu Lp : ℝ) (hu : 0 < u) (hne : u ^ 2 * (3 - 5 * u) ≠ 0) (hne1 : 3 - 5 * u ≠ 0)
    (eBu : Bu = (3 * u - 1) / (u ^ 2 * (3 - 5 * u)))
    (eLp : Lp = 2 * u * (1 - u) ^ 3 / (3 - 5 * u)) :
    (u + Bu * u ^ 3) * (1 - u) ^ 2 = Lp := by
  subst eLp eBu
  grind

end ElectrostaticPullInWithAStretching
